import Mathlib

/-!
# Hydrogen with an added linear potential: algebra of the first- and second-order level shifts

A hydrogen atom (atomic units) is perturbed by the potential λr, giving levels E = E₀+E₁λ+E₂λ²+…. The principal quantum number n and Ls = l(l+1) are taken as positive reals.

In the so(2,1) route, E = −1/(2ν²), x = r/ν and g = λν³ turn the radial equation into (T₃+gx²)u = νu, where T₃|m⟩ = m|m⟩ and T₊|m⟩ = bₘ|m+1⟩. The symbols bm2, bm1, bn0, bp1 are the squared ladder coefficients bₘ² = m(m+1)−Ls at m = n−2, n−1, n, n+1. The coefficients of g and g² in ν are w1 (which equals E₁) and w2; gen2 is E₂.

In the moment route, G10 and G20 are the unperturbed means ⟨r⟩ and ⟨r²⟩, given by a sum rule.

The perturbation formulas, the sum rule and the Hellmann–Feynman relation dE/dλ = ⟨r⟩ are premises; the theorems check the algebra.
-/

open Real

namespace HydrogenWithAnAddedLinearPotential

/-- The diagonal element ⟨n|x²|n⟩, written with the squared ladder coefficients as n² + (bn0 + bm1)/4, equals the first-order coefficient w1 = (3n² − Ls)/2. -/
theorem first_order_nu_coefficient_from_ladder (Ls n bm1 bn0 w1 : ℝ) (hLs : 0 < Ls) (hn : 0 < n) (ebm1 : bm1 = (n - 1) * n - Ls)
    (ebn0 : bn0 = n * (n + 1) - Ls) (ew1 : w1 = (3 * n ^ 2 - Ls) / 2) :
    n ^ 2 + (bn0 + bm1) / 4 = w1 := by
  subst ew1 ebn0 ebm1
  ring

/-- The contribution of the states m = n ± 1 to the second-order coefficient of ν simplifies to −4n³ − n/2 + 2n·Ls. -/
theorem second_order_nu_nearest_neighbour_contribution (Ls n bm1 bn0 : ℝ) (hLs : 0 < Ls) (hn : 0 < n) (ebm1 : bm1 = (n - 1) * n - Ls)
    (ebn0 : bn0 = n * (n + 1) - Ls) :
    ((2 * n - 1) ^ 2 * bm1 - (2 * n + 1) ^ 2 * bn0) / 4 = (-4) * n ^ 3 - n / 2 + 2 * n * Ls := by
  subst ebn0 ebm1
  ring

/-- The contributions of the states m = n ± 1 and m = n ± 2 to the second-order coefficient of ν add up to w2 = −n(34n² + 5 − 18Ls)/8. -/
theorem second_order_nu_coefficient_closed_form (Ls n bm1 bm2 bn0 bp1 w2 : ℝ) (hLs : 0 < Ls) (hn : 0 < n) (ebm1 : bm1 = (n - 1) * n - Ls)
    (ebm2 : bm2 = (n - 2) * (n - 1) - Ls) (ebn0 : bn0 = n * (n + 1) - Ls)
    (ebp1 : bp1 = (n + 1) * (n + 2) - Ls) (ew2 : w2 = (-n) * (34 * n ^ 2 + 5 - 18 * Ls) / 8) :
    ((2 * n - 1) ^ 2 * bm1 - (2 * n + 1) ^ 2 * bn0) / 4 + (bm2 * bm1 - bn0 * bp1) / 32 = w2 := by
  subst ew2 ebp1 ebn0 ebm2 ebm1
  ring

/-- The combination n³·w2 + (3/2)n²·w1², which gives the coefficient of λ² in the energy, equals −n²(7n⁴ + 5n² − 3Ls²)/8. -/
theorem second_order_energy_from_nu_coefficients (Ls n gen2 w1 w2 : ℝ) (hLs : 0 < Ls) (hn : 0 < n)
    (egen2 : gen2 = (-n ^ 2) * (7 * n ^ 4 + 5 * n ^ 2 - 3 * Ls ^ 2) / 8)
    (ew1 : w1 = (3 * n ^ 2 - Ls) / 2) (ew2 : w2 = (-n) * (34 * n ^ 2 + 5 - 18 * Ls) / 8) :
    n ^ 3 * w2 + 3 * n ^ 2 * w1 ^ 2 / 2 = gen2 := by
  subst ew2 ew1 egen2
  ring

/-- The unperturbed mean radius from the sum rule, n²(3 − Ls/n²)/2, equals the first-order coefficient w1 = (3n² − Ls)/2 of the so(2,1) route. -/
theorem mean_radius_eq_first_order_coefficient (Ls n G10 w1 : ℝ) (hLs : 0 < Ls) (hn : 0 < n) (eG10 : G10 = n ^ 2 * (3 - Ls / n ^ 2) / 2)
    (ew1 : w1 = (3 * n ^ 2 - Ls) / 2) :
    G10 = w1 := by
  subst ew1 eG10
  field_simp

/-- With the mean radius inserted, the sum-rule expression for the unperturbed mean square radius equals n²(5n² + 1 − 3Ls)/2. -/
theorem mean_square_radius_closed_form (Ls n G10 G20 : ℝ) (hLs : 0 < Ls) (hn : 0 < n)
    (eG10 : G10 = n ^ 2 * (3 - Ls / n ^ 2) / 2)
    (eG20 : G20 = n ^ 2 * (5 * G10 - 2 * Ls + 3 / 2) / 3) :
    G20 = n ^ 2 * (5 * n ^ 2 + 1 - 3 * Ls) / 2 := by
  subst eG20 eG10
  field_simp
  ring

/-- The moment-route expression for the coefficient of λ² in the energy, n²(−Ls·G10 − 5·G20 + 4·G10²)/4, equals −n²(7n⁴ + 5n² − 3Ls²)/8, the value of the so(2,1) route. -/
theorem second_order_energy_from_moments (Ls n G10 G20 gen2 : ℝ) (hLs : 0 < Ls) (hn : 0 < n)
    (eG10 : G10 = n ^ 2 * (3 - Ls / n ^ 2) / 2)
    (eG20 : G20 = n ^ 2 * (5 * G10 - 2 * Ls + 3 / 2) / 3)
    (egen2 : gen2 = (-n ^ 2) * (7 * n ^ 4 + 5 * n ^ 2 - 3 * Ls ^ 2) / 8) :
    n ^ 2 * ((-Ls) * G10 - 5 * G20 + 4 * G10 ^ 2) / 4 = gen2 := by
  subst egen2 eG20 eG10
  field_simp
  ring

end HydrogenWithAnAddedLinearPotential
